import Mathlib

/-!
# A stored zero in a gain cell: subthreshold factor and initial node voltage

A gain cell stores a zero on a node of constant capacitance cap, starting at 0 V at time t = 0. An n-channel write transistor with grounded gate and body leaks into this node, its source. Its saturated subthreshold current is taken proportional to exp((V_GS − V_T)/(n·w)), where w = kT/q is the thermal voltage and n the constant slope factor; drain-induced barrier lowering is neglected. At zero node voltage this current is i0. A node voltage y lowers the gate-source voltage V_GS by y and, with a linear body effect, raises the threshold V_T by (n − 1)·y.

A constant net gate and junction leakage g flows into the node, or alternatively h flows out. The corresponding voltage formulas, taken as given, are

inward: V(t) = g·t/cap + w·ln[1 + (i0/g)(1 − exp(−g·t/(cap·w)))],

outward: V(t) = w·ln[i0/h − (i0/h − 1)·exp(−h·t/(cap·w))].
-/

open Real

namespace AStoredZeroInAGain

/-- When the source rises by y, the drop y in gate-source voltage and the threshold increase (n − 1)·y together give the subthreshold factor exp(−y/w), independent of the slope factor n. -/
theorem slope_factor_cancels_in_subthreshold_factor (w n y : ℝ) (hw : 0 < w) (hn : 0 < n) (hy : 0 < y) :
    exp (((-y) - (n - 1) * y) / (n * w)) = exp ((-y) / w) := by
  grind

/-- The node voltage formula for a net leakage g into the node gives 0 at time t = 0. -/
theorem inward_leakage_voltage_starts_at_zero (cap w i0 g : ℝ) (hcap : 0 < cap) (hw : 0 < w) (hi0 : 0 < i0) (hg : 0 < g) :
    g * 0 / cap + w * log (1 + i0 / g * (1 - exp ((-g) * 0 / (cap * w)))) = 0 := by
  norm_num

/-- The node voltage formula for a net leakage h out of the node gives 0 at time t = 0. -/
theorem outward_leakage_voltage_starts_at_zero (cap w i0 h : ℝ) (hcap : 0 < cap) (hw : 0 < w) (hi0 : 0 < i0) (hh : 0 < h) :
    w * log (i0 / h - (i0 / h - 1) * exp ((-h) * 0 / (cap * w))) = 0 := by
  norm_num

end AStoredZeroInAGain
